import Mathlib

/-!
# Surface coverage and the rounded kink in tungsten growth from WF₆

Tungsten grows by WF₆ + 3H₂ → W + 6HF. Dilute WF₆ diffuses steadily through an isothermal stagnant layer to a surface at fixed hydrogen pressure. There p is the WF₆ pressure and th the fraction of sites WF₆ occupies. The molar fluxes are ka·p·(1 − th) for adsorption, kb·th for desorption and J = r·th for reaction, r being the zero-order rate. The half-saturation pressure is K = (kb + r)/ka.

As K → 0, J has a kink where the WF₆ pressure P outside the layer equals P*, at which the diffusion-limited flux reaches r. Positive K rounds this kink. With κ = K/P*, the scaled distance from the kink is w = (P/P* − 1)/√κ. To leading order in small κ at fixed w, (J/r − 1)/√κ equals −(√(w² + 4) − w)/2, a form taken as given here.
-/

open Real

namespace SurfaceCoverageAndTheRoundedKink

/-- For positive ka, kb, r and p, the coverage th = p/(p + K) with K = (kb + r)/ka satisfies the steady surface balance: adsorption equals desorption plus reaction. -/
theorem coverage_balances_adsorption_with_desorption_and_reaction (ka kb r p th : ℝ) (hka : 0 < ka) (hkb : 0 < kb) (hr : 0 < r) (hp : 0 < p)
    (eth : th = p / (p + (kb + r) / ka)) :
    ka * p * (1 - th) = (kb + r) * th := by
  subst eth
  field_simp
  ring

/-- Above the kink (w > 0), the leading-order scaled flux deviation −(√(w² + 4) − w)/2 has the derivative (1 − w/√(w² + 4))/2 with respect to w. -/
theorem slope_of_scaled_flux_above_kink (w : ℝ) (hw : 0 < w) :
    deriv (fun w ↦ (-(√(w ^ 2 + 4) - w)) / 2) w = (1 - w / √(w ^ 2 + 4)) / 2 := by
  have hder : HasDerivAt (fun w ↦ (-(√(w ^ 2 + 4) - w)) / 2) _ w :=
    (((((hasDerivAt_id' _).fun_pow 2).add_const 4).sqrt (by positivity)).fun_sub (hasDerivAt_id' _)).fun_neg.div_const 2
  rw [hder.deriv]
  ring

end SurfaceCoverageAndTheRoundedKink
